import Mathlib

/-!
# Coke growth on a metal wall: diffusion through the layer and exponential activity

Coke grows on an initially clean metal wall at constant temperature and gas composition. Two rate laws are considered.

In the first, a precursor diffuses through a flat coke layer of uniform density and thickness L, with constant diffusion coefficient D and a stationary profile. It is consumed only at the metal, in a first-order reaction with rate constant ks. Its concentration is cg at the outer face of the layer and cw at the metal. The coke mass per unit wall area at time t is cdif, r is the coking rate on the clean wall, and cs is the loading at which the rate has dropped to r/2.

In the second, the coking rate is r·exp(−αC), with C the coke mass per unit wall area and α a positive constant. Here x = αrt is the dimensionless time, and the local exponent d ln C/d ln t is x/((1 + x) ln(1 + x)).
-/

open Real

namespace CokeGrowthOnAMetalWall

/-- For the wall concentration cw = cg/(1 + ks·L/D), the diffusion flux through the coke layer equals the first-order consumption rate at the metal. -/
theorem diffusion_flux_eq_consumption_at_metal (D L ks cg cw : ℝ) (hD : 0 < D) (hL : 0 < L) (hks : 0 < ks) (hcg : 0 < cg)
    (ecw : cw = cg / (1 + ks * L / D)) :
    D * (cg - cw) / L = ks * cw := by
  subst ecw
  field_simp
  ring

/-- The square-root expression for the coke loading has the time derivative r/(1 + cdif/cs), as the rate law for diffusion through the layer requires. -/
theorem diffusion_loading_satisfies_rate_law (t r cs cdif : ℝ) (ht : 0 < t) (hr : 0 < r) (hcs : 0 < cs) (hne : 1 + cdif / cs ≠ 0)
    (ecdif : cdif = cs * (√(1 + 2 * r * t / cs) - 1)) :
    deriv (fun t ↦ cs * (√(1 + 2 * r * t / cs) - 1)) t = r / (1 + cdif / cs) := by
  subst ecdif
  have hder : HasDerivAt (fun t ↦ cs * (√(1 + 2 * r * t / cs) - 1)) _ t :=
    ((((((hasDerivAt_id' _).const_mul (2 * r)).div_const cs).const_add 1).sqrt (by positivity)).sub_const 1).const_mul cs
  rw [hder.deriv]
  grind

/-- For the exponential activity, the derivative of the logarithm of the local exponent with respect to ln x is (ln(1 + x) − x)/((1 + x) ln(1 + x)). -/
theorem log_derivative_of_local_exponent (x : ℝ) (hx : 0 < x) (hne : (1 + x) * log (1 + x) ≠ 0) :
    x * deriv (fun x ↦ log (x / ((1 + x) * log (1 + x)))) x = (log (1 + x) - x) / ((1 + x) * log (1 + x)) := by
  have hder : HasDerivAt (fun x ↦ log (x / ((1 + x) * log (1 + x)))) _ x :=
    ((hasDerivAt_id' _).fun_div (((hasDerivAt_id' _).const_add 1).fun_mul (((hasDerivAt_id' _).const_add 1).log (by positivity))) hne).log (by positivity)
  rw [hder.deriv]
  field_simp
  ring

end CokeGrowthOnAMetalWall
